import Mathlib

/-!
# The ZORA kinetic factor and the false shift of a 1s level

In the zeroth-order regular approximation (ZORA), an electron has the Hamiltonian V + σ·p K σ·p in atomic units. The kinetic factor is K = c²/(2c²−U), where U is the potential energy placed in the denominator. Throughout, cs is the speed of light c. When U changes by δU, u = −U and d = −δU.

For a 1s electron with V = U = −Z/r, Zs is the nuclear charge Z and gs is γ = √(1−Z²/c²). We take as given that the small-to-large component ratio has magnitude b = c(1−γ)/Z, and that adding a constant Δ to U alone falsely shifts the level by b²Δ. The leading-order estimate of b² is Z²/(4c²).

For a neutral model atom, U = −z·exp(−k·r)/r, with nuclear charge z, inverse screening length k and distance r from the nucleus.
-/

open Real

namespace TheZoraKineticFactorAndThe

/-- When a negative potential U = −u changes by δU = −d < 0, the kinetic factor K changes by exactly c²·δU/(2c²−U)² times the bracket 1 + δU/(2c²−U−δU). -/
theorem kinetic_factor_change_under_potential_lowering (cs u d : ℝ) (hcs : 0 < cs) (hu : 0 < u) (hd : 0 < d) :
    cs ^ 2 / (2 * cs ^ 2 + u + d) - cs ^ 2 / (2 * cs ^ 2 + u) = cs ^ 2 * (-d) / (2 * cs ^ 2 + u) ^ 2 * (1 + (-d) / (2 * cs ^ 2 + u + d)) := by
  field_simp
  ring

/-- For a nonzero nuclear charge Z = c√(1−γ²) with γ > 0, the square of b = c(1−γ)/Z equals (1−γ)/(1+γ). -/
theorem false_shift_coefficient_1s_in_terms_of_gamma (cs gs Zs : ℝ) (hcs : 0 < cs) (hgs : 0 < gs) (hne : Zs ≠ 0)
    (eZs : Zs = cs * √(1 - gs ^ 2)) :
    (cs * (1 - gs) / Zs) ^ 2 = (1 - gs) / (1 + gs) := by
  subst eZs
  grind

/-- For a nonzero nuclear charge Z = c√(1−γ²) with γ > 0, the ratio of the 1s coefficient b² = (1−γ)/(1+γ) to its leading-order estimate Z²/(4c²) is 4/(1+γ)². -/
theorem false_shift_coefficient_1s_ratio_to_leading_order (cs gs Zs : ℝ) (hcs : 0 < cs) (hgs : 0 < gs) (hne : Zs ^ 2 / (4 * cs ^ 2) ≠ 0)
    (eZs : Zs = cs * √(1 - gs ^ 2)) :
    (1 - gs) / (1 + gs) / (Zs ^ 2 / (4 * cs ^ 2)) = 4 / (1 + gs) ^ 2 := by
  subst eZs
  grind

/-- For the screened potential U = −z·exp(−k·r)/r with positive z, k and r, the derivative of the kinetic factor K with respect to r is c²/(2c²−U)² times z·exp(−k·r)·(k + 1/r)/r. -/
theorem kinetic_factor_radial_derivative_for_screened_potential (cs r z k : ℝ) (hcs : 0 < cs) (hr : 0 < r) (hz : 0 < z) (hk : 0 < k) :
    deriv (fun r ↦ cs ^ 2 / (2 * cs ^ 2 + z * exp ((-k) * r) / r)) r = cs ^ 2 / (2 * cs ^ 2 + z * exp ((-k) * r) / r) ^ 2 * z * exp ((-k) * r) * (k + 1 / r) / r := by
  have hder : HasDerivAt (fun r ↦ cs ^ 2 / (2 * cs ^ 2 + z * exp ((-k) * r) / r)) _ r :=
    (hasDerivAt_const _ (cs ^ 2)).fun_div (((((hasDerivAt_id' _).const_mul (-k)).exp.const_mul z).fun_div (hasDerivAt_id' _) (by positivity)).const_add (2 * cs ^ 2)) (by positivity)
  rw [hder.deriv]
  field_simp
  ring

end TheZoraKineticFactorAndThe
